import Mathlib

/-!
# Two algebraic identities for the two-mode pairing Hamiltonian

Two bosonic modes a and b have the Hamiltonian H = ω₁a†a + ω₂b†b + g(ab + a†b†), with ħ = 1. The real frequencies ω₁, ω₂ and coupling g are named w1, w2 and gg. Define Σ = (ω₁ + ω₂)/2, Δ = (ω₁ − ω₂)/2 and W² = Σ² − g². For |g| < |Σ|, the normal-mode frequencies are sW ± Δ, where s is the sign of Σ.

A model condensate of N spin-1 bosons in one orbital has the Hamiltonian (c/2N)(F² − 2N) + pF_z + q(N₊ + N₋), with total spin F, linear Zeeman shift p and occupations N± of m = ±1. The spin-dependent interaction strength c is named cc, and the quadratic Zeeman shift q is named qq. For N → ∞ at fixed c, p, q and N±, this model reduces to H with Σ = q + c and g = c.
-/

open Real

namespace TwoAlgebraicIdentitiesForTheTwo

/-- The quantity W² − Δ², with W² = (ω₁ + ω₂)²/4 − g² and Δ = (ω₁ − ω₂)/2, equals ω₁ω₂ − g². -/
theorem w_sq_sub_half_difference_sq_eq (w1 w2 gg : ℝ) :
    (w1 + w2) ^ 2 / 4 - gg ^ 2 - ((w1 - w2) / 2) ^ 2 = w1 * w2 - gg ^ 2 := by
  ring

/-- The expression (q + c)² − c², which is W² for the model spin-1 condensate, factors as q(q + 2c). -/
theorem condensate_w_sq_factorization (qq cc : ℝ) :
    (qq + cc) ^ 2 - cc ^ 2 = qq * (qq + 2 * cc) := by
  ring

end TwoAlgebraicIdentitiesForTheTwo
